import Mathlib

/-!
# Coulomb factor in the diffusion-limited coagulation of charged spheres

Two charged spheres in a gas diffuse relative to each other with constant coefficient D and stick at first contact. The suspension is dilute, the flux is steady, and the force is the unscreened Coulomb force between the centres. r is the centre distance and Rc its value at contact. b is the Coulomb energy at contact divided by kT, here positive (like charges); an opposite pair with equally strong attraction has −b. f = b/(exp(b) − 1) is the Coulomb factor, the collision rate divided by that of neutral spheres when the density at contact is zero. prof is the density at r divided by the density far away, also for zero contact density. w describes a nonzero contact density, which equals w·J/(4πD·Rc) for the inward current J.
-/

open Real

namespace CoulombFactorInTheDiffusionLimited

/-- For like charges, the inward current carried by the density profile prof, divided by 4πD and by the density far away, equals Rc·f at every distance r. -/
theorem density_profile_carries_constant_current (b r Rc f prof : ℝ) (hb : 0 < b) (hr : 0 < r) (hRc : 0 < Rc) (hne : exp b - 1 ≠ 0)
    (ef : f = b / (exp b - 1)) (eprof : prof = (exp (b - b * Rc / r) - 1) / (exp b - 1)) :
    r ^ 2 * deriv (fun r ↦ (exp (b - b * Rc / r) - 1) / (exp b - 1)) r - b * Rc * prof = Rc * f := by
  subst eprof ef
  have hder : HasDerivAt (fun r ↦ (exp (b - b * Rc / r) - 1) / (exp b - 1)) _ r :=
    ((((hasDerivAt_const _ (b * Rc)).fun_div (hasDerivAt_id' _) (by positivity)).const_sub b).exp.sub_const 1).div_const (exp b - 1)
  rw [hder.deriv]
  field_simp
  ring

/-- The Coulomb factor of the oppositely charged pair exceeds that of the like-charged pair by exactly b. -/
theorem opposite_sub_like_coulomb_factor_eq_b (b : ℝ) (hb : 0 < b) (hne : 1 - exp (-b) ≠ 0) (hne1 : exp b - 1 ≠ 0) :
    b / (1 - exp (-b)) - b / (exp b - 1) = b := by
  simp only [Real.exp_add, Real.exp_sub, Real.exp_neg]
  field_simp

/-- For like charges, the derivative of the logarithm of the collision rate (relative to the neutral rate at zero contact density) with respect to w, taken at w = 0, is minus the Coulomb factor of the oppositely charged pair. -/
theorem log_rate_deriv_at_zero_contact_density (b : ℝ) (hb : 0 < b) (hne : exp b - 1 + 0 * b * exp b ≠ 0) (hne1 : 1 - exp (-b) ≠ 0) :
    deriv (fun w ↦ log (b / (exp b - 1 + w * b * exp b))) 0 = (-b) / (1 - exp (-b)) := by
  have hder : HasDerivAt (fun w ↦ log (b / (exp b - 1 + w * b * exp b))) _ 0 :=
    ((hasDerivAt_const _ b).fun_div ((((hasDerivAt_id' _).mul_const b).mul_const (exp b)).const_add (exp b - 1)) (by positivity)).log (by positivity)
  rw [hder.deriv]
  simp only [Real.exp_add, Real.exp_sub, Real.exp_neg]
  field_simp
  ring

end CoulombFactorInTheDiffusionLimited
